import Mathlib

/-!
# Initial and boundary values of the bleaching profile in a low-k film

Light falls at normal incidence on a low-k film whose methyl-bearing groups are immobile, initially uniform and the only absorbers. A broken group stops absorbing, and no light is reflected or scattered. Here x is the depth below the surface, t the exposure time, sg the absorption cross-section per group, cs the initial density of groups, qs the quantum yield (groups broken per absorbed photon) and Fs the incident photon flux.

The Beer–Lambert law and the balance of groups lead to the group density

c(x,t) = cs·exp(sg·cs·x) / (exp(sg·cs·x) + exp(qs·sg·Fs·t) − 1)

and the photon flux F(x,t) = Fs·exp(−u), with optical depth

u(x,t) = ln[1 + (exp(sg·cs·x) − 1)·exp(−qs·sg·Fs·t)].

The theorems take these expressions as given and evaluate c at t = 0 and F at x = 0.
-/

open Real

namespace InitialAndBoundaryValuesOfThe

/-- At t = 0, the expression for the group density equals the initial density cs at every depth x > 0. -/
theorem group_density_at_time_zero_eq_initial_density (x sg cs qs Fs : ℝ) (hx : 0 < x) (hsg : 0 < sg) (hcs : 0 < cs) (hqs : 0 < qs)
    (hFs : 0 < Fs) (hne : exp (sg * cs * x) + exp (qs * sg * Fs * 0) - 1 ≠ 0) :
    cs * exp (sg * cs * x) / (exp (sg * cs * x) + exp (qs * sg * Fs * 0) - 1) = cs := by
  norm_num

/-- At the surface x = 0, the expression for the photon flux equals the incident flux Fs at every time t > 0. -/
theorem photon_flux_at_surface_eq_incident_flux (t sg cs qs Fs : ℝ) (ht : 0 < t) (hsg : 0 < sg) (hcs : 0 < cs) (hqs : 0 < qs)
    (hFs : 0 < Fs) :
    Fs * exp (-log (1 + (exp (sg * cs * 0) - 1) * exp (-(qs * sg * Fs * t)))) = Fs := by
  norm_num

end InitialAndBoundaryValuesOfThe
